import Mathlib

/-!
# Rotational diffusion coefficients of a prolate spheroid

A rigid prolate spheroid undergoes rotational Brownian motion in an unbounded viscous liquid, with Stokes flow, no slip at the surface and the Einstein relation. P is the semi-axis along the symmetry axis divided by the transverse semi-axis, and S0 stands for ln(P + √(P² − 1))/√(P² − 1), but enters the theorems only as a positive number.

For a uniformly distributed unit vector n, let ν be the unit vector whose components are proportional to nᵢ/aᵢ, with aᵢ the semi-axes. NL is the average of the squared component of ν along the symmetry axis, and NT that along one transverse axis. The premises are NL = (P·S0 − 1)/(P² − 1) and NT = (1 − NL)/2. In units of the rotational diffusion coefficient of the sphere of equal volume, the friction formula gives 3·NT for rotation about the symmetry axis and 3(P²·NL + NT)/(P² + 1) about a transverse axis.
-/

open Real

namespace RotationalDiffusionCoefficientsOfAProlate

/-- The diffusion coefficient for rotation about the symmetry axis, relative to that of the sphere of equal volume and written as 3·NT, equals 3P(P − S0)/(2(P² − 1)). -/
theorem axial_rotational_diffusion_ratio (S0 P NL NT : ℝ) (hS0 : 0 < S0) (hP : 0 < P) (hne : P ^ 2 - 1 ≠ 0)
    (hne1 : 2 * (P ^ 2 - 1) ≠ 0) (eNL : NL = (P * S0 - 1) / (P ^ 2 - 1))
    (eNT : NT = (1 - NL) / 2) :
    3 * NT = 3 * P * (P - S0) / (2 * (P ^ 2 - 1)) := by
  subst eNT eNL
  field_simp
  ring

/-- The diffusion coefficient for rotation about a transverse axis, relative to that of the sphere of equal volume and written as 3(P²·NL + NT)/(P² + 1), equals 3P((2P² − 1)S0 − P)/(2(P⁴ − 1)). -/
theorem transverse_rotational_diffusion_ratio (S0 P NL NT : ℝ) (hS0 : 0 < S0) (hP : 0 < P) (hne : P ^ 2 - 1 ≠ 0)
    (hne1 : 2 * (P ^ 4 - 1) ≠ 0) (eNL : NL = (P * S0 - 1) / (P ^ 2 - 1))
    (eNT : NT = (1 - NL) / 2) :
    3 * (P ^ 2 * NL + NT) / (P ^ 2 + 1) = 3 * P * ((2 * P ^ 2 - 1) * S0 - P) / (2 * (P ^ 4 - 1)) := by
  subst eNT eNL
  grind

end RotationalDiffusionCoefficientsOfAProlate
